import Mathlib

/-!
# Transverse-photon exchange and the 2p fine-structure interval of Mo³⁷⁺

Mo³⁷⁺ (1s²2s²2p) is modelled with nonrelativistic bare Coulomb orbitals and leading-order lower components. The 2p electron exchanges one transverse photon with a closed ns shell. Here k is the photon wave number and w = |ε_2p−ε_ns|/ħc the transferred wave number, with orbital energies ε. With radial functions R_2p, R_ns and the spherical Bessel function j₁, the convection-current and spin-current amplitudes are

U = √3 ∫₀^∞ r² R_2p (dR_ns/dr) j₁(kr)/(kr) dr,
W = (√3·k/2) ∫₀^∞ r² R_2p R_ns j₁(kr) dr.

The exchange energy of 2p_j is a principal-value integral over k containing A_j. Here (ħ/mc)²A_j is the squared modulus of ⟨2p_j|α_i·exp(ikz)|ns⟩ (Dirac matrices α_i, electron mass m), summed over i = x,y and s spin states and averaged over the 2p_j substates. The spin sums A_1/2 = 2(U−W)²/3 and A_3/2 = 2(U²+UW+W²)/3 are taken as premises.
-/

open Real

namespace TransversePhotonExchangeAndTheP

/-- For positive wave numbers k ≠ w, the reciprocal energy denominators of the two time orders of photon exchange, in units of 1/ħc, add up to 1/(w − k) − 1/(w + k) = −2k/(k² − w²). -/
theorem sum_of_two_time_orders (k w : ℝ) (hk : 0 < k) (hw : 0 < w) (hne : w - k ≠ 0) (hne1 : k ^ 2 - w ^ 2 ≠ 0) :
    1 / (w - k) - 1 / (w + k) = (-2) * k / (k ^ 2 - w ^ 2) := by
  field_simp
  ring

/-- For positive amplitudes U and W, the difference of the spin sums A_3/2 − A_1/2 equals 2UW, the interference term of the convection and spin currents. -/
theorem spin_sum_difference_eq_convection_spin_interference (U W : ℝ) (hU : 0 < U) (hW : 0 < W) :
    2 * (U ^ 2 + U * W + W ^ 2) / 3 - 2 * (U - W) ^ 2 / 3 = 2 * U * W := by
  ring

end TransversePhotonExchangeAndTheP
